import Mathlib

/-!
# Scaling of potentials and reaction terms in a capacitive discharge

A capacitive discharge is scaled at fixed voltage: lengths are multiplied by k > 0, the gas density Ng is divided by k, and the electron density aa is divided by k², as the similarity law prescribes.

Between concentric spherical electrodes of radii ra and rb = ra + dg, psw is the vacuum potential at radius r with the inner electrode at unit potential and the outer grounded. Gin is ε₀ times the potential at radius r ≤ y of a unit charge spread over a sphere of radius y, with both electrodes grounded.

In a planar gap of width Lg, nst is the steady density of excited molecules at distance x from one wall. They are produced uniformly at the rate Ng·aa and diffuse to absorbing walls with diffusion coefficient 1/Ng, constant factors being set to one. The formulas for psw, Gin and nst are premises.
-/

open Real

namespace ScalingOfPotentialsAndReactionTerms

/-- The vacuum potential between concentric spherical electrodes is unchanged when the electrode radii and the radius r are multiplied by k. -/
theorem spherical_vacuum_potential_scale_invariant (r k ra dg rb psw : ℝ) (hr : 0 < r) (hk : 0 < k) (hra : 0 < ra) (hdg : 0 < dg)
    (hne : 1 / ra - 1 / rb ≠ 0) (hne1 : 1 / (k * ra) - 1 / (k * ra + k * dg) ≠ 0)
    (erb : rb = ra + dg) (epsw : psw = (1 / r - 1 / rb) / (1 / ra - 1 / rb)) :
    (1 / (k * r) - 1 / (k * ra + k * dg)) / (1 / (k * ra) - 1 / (k * ra + k * dg)) = psw := by
  subst epsw erb
  field_simp

/-- The inner branch Gin of the radial Green's function between concentric spheres is divided by k when the electrode radii, the radius r and the source radius y are multiplied by k. -/
theorem spherical_green_function_scales_as_inverse_k (y r k ra dg rb Gin : ℝ) (hy : 0 < y) (hr : 0 < r) (hk : 0 < k) (hra : 0 < ra)
    (hdg : 0 < dg) (hne : 4 * π * (1 / ra - 1 / rb) ≠ 0)
    (hne1 : 4 * π * (1 / (k * ra) - 1 / (k * ra + k * dg)) ≠ 0) (erb : rb = ra + dg)
    (eGin : Gin = (1 / ra - 1 / r) * (1 / y - 1 / rb) / (4 * π * (1 / ra - 1 / rb))) :
    (1 / (k * ra) - 1 / (k * r)) * (1 / (k * y) - 1 / (k * ra + k * dg)) / (4 * π * (1 / (k * ra) - 1 / (k * ra + k * dg))) = Gin / k := by
  subst eGin erb
  field_simp

/-- A three-body term Ng²·aa is divided by k⁴ when the gas density is divided by k and the electron density by k². -/
theorem three_body_term_scales_as_inverse_k_fourth (k Ng aa : ℝ) (hk : 0 < k) (hNg : 0 < Ng) (haa : 0 < aa) :
    (Ng / k) ^ 2 * (aa / k ^ 2) = Ng ^ 2 * aa / k ^ 4 := by
  ring

/-- The parabolic density profile of excited molecules is divided by k² at corresponding points when lengths are multiplied by k, the gas density is divided by k and the electron density by k². -/
theorem excited_density_scales_as_inverse_k_squared (x k Ng aa Lg nst : ℝ) (hx : 0 < x) (hk : 0 < k) (hNg : 0 < Ng) (haa : 0 < aa)
    (hLg : 0 < Lg) (enst : nst = Ng ^ 2 * aa * x * (Lg - x) / 2) :
    (Ng / k) ^ 2 * (aa / k ^ 2) * (k * x) * (k * Lg - k * x) / 2 = nst / k ^ 2 := by
  subst enst
  field_simp

/-- The product of the excited-molecule density and the electron density, to which the stepwise ionisation rate is proportional, is divided by k⁴ at corresponding points of the scaled discharge. -/
theorem stepwise_ionisation_term_scales_as_inverse_k_fourth (x k Ng aa Lg nst : ℝ) (hx : 0 < x) (hk : 0 < k) (hNg : 0 < Ng) (haa : 0 < aa)
    (hLg : 0 < Lg) (enst : nst = Ng ^ 2 * aa * x * (Lg - x) / 2) :
    (Ng / k) ^ 2 * (aa / k ^ 2) * (k * x) * (k * Lg - k * x) / 2 * (aa / k ^ 2) = nst * aa / k ^ 4 := by
  subst enst
  field_simp

end ScalingOfPotentialsAndReactionTerms
